import Mathlib

/-!
# Wrinkling of a compressed elastic film on a viscous layer

A compressed elastic film (von Kármán plate, thickness hs) wrinkles on an incompressible Newtonian layer (depth Hs, viscosity et) over a rigid substrate. Deflections are small, the liquid does not slip, and inertia, gravity and surface stress are neglected. Es = E/(1−ν²) is the plate modulus; es is the compressive prestress divided by Es. A wave along x has wavenumber k, amplitude A and growth rate r; s is its rate in lubrication flow without tangential film motion, and kap is k divided by the wavenumber maximizing s. With z the height above the substrate, xi = kz and q = k·Hs. For lubrication flow with tangential film motion, pg = ∂p/∂x is the pressure gradient and Us is the velocity of the film's underside along x. Its amplitude, −2rA·th/(k·Hs), defines th. Finally, b1 = et·r/(Es·hs·Hs·k²) and g1 = k²·hs·Hs/4.
-/

open Real

namespace WrinklingOfACompressedElasticFilm

/-- With the compressive force per unit length F = Es·hs·es and the bending stiffness D = Es·hs³/12, the expression Hs³F³/(81·et·D²) for the largest growth rate equals (16/9)(Es/et)(Hs/hs)³es³. -/
theorem max_growth_rate_in_terms_of_strain (Hs et hs Es es : ℝ) (hHs : 0 < Hs) (het : 0 < et) (hhs : 0 < hs) (hEs : 0 < Es)
    (hes : 0 < es) :
    Hs ^ 3 * (Es * hs * es) ^ 3 / (81 * et * (Es * hs ^ 3 / 12) ^ 2) = 16 / 9 * (Es / et) * (Hs / hs) ^ 3 * es ^ 3 := by
  field_simp
  ring

/-- The growth rate in units of its peak value, kap⁴(3 − 2kap²), equals 1 − (1 − kap²)²(1 + 2kap²). -/
theorem normalized_growth_rate_eq_one_sub_deficit (kap : ℝ) (hkap : 0 < kap) :
    kap ^ 4 * (3 - 2 * kap ^ 2) = 1 - (1 - kap ^ 2) ^ 2 * (1 + 2 * kap ^ 2) := by
  ring

/-- For the vertical-velocity profile at finite depth, φ(xi) = (sinh q + q cosh q)(sinh xi − xi cosh xi) + q·sinh q·xi·sinh xi, the sum of dφ/dxi and φ is zero at the substrate, xi = 0. -/
theorem stokes_profile_deriv_add_value_eq_zero_at_substrate (q : ℝ) (hq : 0 < q) :
    deriv (fun xi ↦ (sinh q + q * cosh q) * (sinh xi - xi * cosh xi) + q * sinh q * xi * sinh xi) 0 + ((sinh q + q * cosh q) * (sinh 0 - 0 * cosh 0) + q * sinh q * 0 * sinh 0) + 1 = 1 := by
  have hder : HasDerivAt (fun xi ↦ (sinh q + q * cosh q) * (sinh xi - xi * cosh xi) + q * sinh q * xi * sinh xi) _ 0 :=
    (((hasDerivAt_id' _).sinh.fun_sub ((hasDerivAt_id' _).fun_mul (hasDerivAt_id' _).cosh)).const_mul (sinh q + q * cosh q)).fun_add (((hasDerivAt_id' _).const_mul (q * sinh q)).fun_mul (hasDerivAt_id' _).sinh)
  rw [hder.deriv]
  norm_num

/-- The derivative dφ/dxi of the vertical-velocity profile at finite depth, to which the horizontal velocity is proportional, vanishes at the film, xi = q. -/
theorem stokes_profile_deriv_eq_zero_at_film (q : ℝ) (hq : 0 < q) :
    deriv (fun xi ↦ (sinh q + q * cosh q) * (sinh xi - xi * cosh xi) + q * sinh q * xi * sinh xi) q + 1 = 1 := by
  have hder : HasDerivAt (fun xi ↦ (sinh q + q * cosh q) * (sinh xi - xi * cosh xi) + q * sinh q * xi * sinh xi) _ q :=
    (((hasDerivAt_id' _).sinh.fun_sub ((hasDerivAt_id' _).fun_mul (hasDerivAt_id' _).cosh)).const_mul (sinh q + q * cosh q)).fun_add (((hasDerivAt_id' _).const_mul (q * sinh q)).fun_mul (hasDerivAt_id' _).sinh)
  rw [hder.deriv]
  ring

/-- For the lubrication velocity profile u(z) = pg·z(z − Hs)/(2et) + Us·z/Hs, the shear stress et·du/dz at the top of the layer, z = Hs, equals Hs·pg/2 + et·Us/Hs. -/
theorem shear_stress_at_moving_film (Hs et pg Us : ℝ) (hHs : 0 < Hs) (het : 0 < et) (hpg : 0 < pg) (hUs : 0 < Us) :
    et * deriv (fun z ↦ pg * z * (z - Hs) / (2 * et) + Us * z / Hs) Hs = Hs * pg / 2 + et * Us / Hs := by
  have hder : HasDerivAt (fun z ↦ pg * z * (z - Hs) / (2 * et) + Us * z / Hs) _ Hs :=
    ((((hasDerivAt_id' _).const_mul pg).fun_mul ((hasDerivAt_id' _).sub_const Hs)).div_const (2 * et)).fun_add (((hasDerivAt_id' _).const_mul Us).div_const Hs)
  rw [hder.deriv]
  field_simp
  ring

/-- For positive b1 and g1, if th = (3b1 + g1)/(1 + 4b1), then the expression 1 − th − g1(1 − 4th/3) for the ratio s/r with tangential motion equals (1 + b1 − 2g1 + 4g1²/3)/(1 + 4b1). -/
theorem rate_ratio_with_tangential_motion (b1 g1 th : ℝ) (hb1 : 0 < b1) (hg1 : 0 < g1) (eth : th = (3 * b1 + g1) / (1 + 4 * b1)) :
    1 - th - g1 * (1 - 4 * th / 3) = (1 + b1 - 2 * g1 + 4 * g1 ^ 2 / 3) / (1 + 4 * b1) := by
  subst eth
  field_simp
  ring

end WrinklingOfACompressedElasticFilm
